import Mathlib

/-!
# Energy of an unbalanced synthetic antiferromagnet as a completed square

Two uniformly magnetised ferromagnetic layers without anisotropy are coupled antiferromagnetically. Field and magnetisations lie in the film plane, and the net moment points along the field. The coupling energy per area is j·cos θ, where θ is the angle between the two layer moments and j > 0. B is the applied field μ₀H in tesla.

In the general case, p and s are the moments per area of the two layers, and w is the net moment per area. In the 3:2 case, the layers have moments per area 3u and 2u, w is the net moment per area divided by u, b = u·B/j is the reduced field, and energies per area are divided by j.
-/

open Real

namespace EnergyOfAnUnbalancedSyntheticAntiferromagnet

/-- For layer moments in the ratio 3:2, the reduced energy (w² − 13)/12 − b·w equals (w − 6b)²/12 plus terms that do not depend on the net moment w. -/
theorem reduced_energy_eq_completed_square_three_two (b w : ℝ) (hb : 0 < b) (hw : 0 < w) :
    (w ^ 2 - 13) / 12 - b * w = (w - 6 * b) ^ 2 / 12 - 3 * b ^ 2 - 13 / 12 := by
  ring

/-- For layer moments p and s, the sum of coupling and field energy per area equals a multiple of the square of w − p·s·B/j plus terms that do not depend on the net moment w. -/
theorem energy_eq_completed_square_general (p s j B w : ℝ) (hp : 0 < p) (hs : 0 < s) (hj : 0 < j) (hB : 0 < B) (hw : 0 < w) :
    j * (w ^ 2 - p ^ 2 - s ^ 2) / (2 * p * s) - B * w = j / (2 * p * s) * (w - p * s * B / j) ^ 2 - p * s * B ^ 2 / (2 * j) - j * (p ^ 2 + s ^ 2) / (2 * p * s) := by
  field_simp
  ring

end EnergyOfAnUnbalancedSyntheticAntiferromagnet
